import Mathlib

/-!
# Momentum density and Compton profile of a Slater s function

In atomic units, an electron occupies the normalised Slater orbital ψ(r) = (ζ³/π)^(1/2) exp(−ζr). In the theorems, z is the exponent ζ > 0, p is the magnitude of the momentum, and phiS is the Fourier transform of ψ with prefactor (2π)^(−3/2), whose closed form is taken as given. Its square is the momentum density.

The Compton profile J(q) is the distribution of one momentum component q, and v = q/z. Transforming the overlap of ψ with a displaced copy gives J = Re[1/β + 1/β² + 2/(3β³)]/(πz), with β = 1 − iv, leading to J(q) = 8z⁵/[3π(q² + z²)³]. For two electrons of opposite spin in this orbital, as in a single-determinant model of H⁻, the profile is 2J. The theorems check algebraic steps; the integrals are taken as given.
-/

open Real

namespace MomentumDensityAndComptonProfileOf

/-- Squaring the momentum-space Slater function phiS = 2√2 z^(5/2)/[π(p² + z²)²] gives the momentum density 8z⁵/[π²(p² + z²)⁴]. -/
theorem slater_momentum_density_from_amplitude (p z phiS : ℝ) (hp : 0 < p) (hz : 0 < z)
    (ephiS : phiS = 2 * √2 * (√z) ^ 5 / (π * (p ^ 2 + z ^ 2) ^ 2)) :
    phiS ^ 2 = 8 * z ^ 5 / (π ^ 2 * (p ^ 2 + z ^ 2) ^ 4) := by
  subst ephiS
  grind

/-- The three terms in the numerator of the Slater Compton profile, written over the common denominator (1 + v²)³, sum to the constant 8/3. -/
theorem slater_compton_numerator_eq_eight_thirds (v : ℝ) (hv : 0 < v) :
    (1 + v ^ 2) ^ 2 + (1 - v ^ 4) + 2 / 3 * (1 - 3 * v ^ 2) = 8 / 3 := by
  ring

/-- At q = 0, the two-electron Compton profile 2J, with J(q) = 8z⁵/[3π(q² + z²)³], equals 16/(3πz). -/
theorem two_electron_slater_compton_profile_at_zero (z : ℝ) (hz : 0 < z) (hne : 3 * π * (0 ^ 2 + z ^ 2) ^ 3 ≠ 0) :
    2 * (8 * z ^ 5 / (3 * π * (0 ^ 2 + z ^ 2) ^ 3)) = 16 / (3 * π * z) := by
  field_simp
  ring

end MomentumDensityAndComptonProfileOf
